import Mathlib

/-!
# Wire over a Grounded Plane: Field at the Plane and Equal-Perimeter Profile

A long wire runs parallel to an infinite grounded plane in a uniform dielectric, and end effects are left out. Two cross-sections are considered.

The first is a circular cylinder. Its outside field is that of two opposite line charges, the positive one at height b above the plane and its image at −b. The horizontal coordinate x is measured from the vertical line through the charges, and y is the height above the plane. On the cylinder's surface, the distance to the negative charge divided by the distance to the positive one is exp(u). The potential is given as a fraction of the cylinder's potential.

The second is a rectangle of width wd and thickness td. It is replaced by a rounded profile: a flat middle part of thickness td, closed on the left and right by half-discs of radius td/2.
-/

open Real

namespace WireOverAGroundedPlaneField

/-- At the plane, y = 0, the derivative with respect to y of the potential, as a fraction of the cylinder's potential, is 2b/(u(x² + b²)). -/
theorem deriv_potential_at_plane (x u b : ℝ) (hu : 0 < u) (hb : 0 < b) (hne : x ^ 2 + (0 - b) ^ 2 ≠ 0)
    (hne1 : u * (x ^ 2 + b ^ 2) ≠ 0) :
    deriv (fun y ↦ log ((x ^ 2 + (y + b) ^ 2) / (x ^ 2 + (y - b) ^ 2)) / (2 * u)) 0 = 2 * b / (u * (x ^ 2 + b ^ 2)) := by
  have hder : HasDerivAt (fun y ↦ log ((x ^ 2 + (y + b) ^ 2) / (x ^ 2 + (y - b) ^ 2)) / (2 * u)) _ 0 :=
    ((((((hasDerivAt_id' _).add_const b).fun_pow 2).const_add (x ^ 2)).fun_div ((((hasDerivAt_id' _).sub_const b).fun_pow 2).const_add (x ^ 2)) (by positivity)).log (by positivity)).div_const (2 * u)
  rw [hder.deriv]
  field_simp
  ring

/-- If the flat middle part has the width wd − (π/2 − 1)·td, the perimeter of the rounded profile equals that of the rectangle, 2·wd + 2·td. -/
theorem rounded_profile_perimeter_eq_rectangle (wd td : ℝ) (hwd : 0 < wd) (htd : 0 < td) :
    2 * (wd - (π / 2 - 1) * td) + π * td = 2 * wd + 2 * td := by
  ring

end WireOverAGroundedPlaneField
